import Mathlib

/-!
# McLean segregation with mass balance in a closed binary alloy

A closed binary alloy has fixed numbers of interface and bulk sites. Each site holds one atom, and sites within a class are equivalent and independent of their neighbours. Temperature T and pressure are fixed. Here f is the fraction of sites at the interface, x the total solute fraction, t the solute fraction on interface sites, and xbt = (x − f·t)/(1 − f) the solute fraction on bulk sites, given by mass balance. The segregation constant is q = exp(−ΔG/kT), with segregation free energy ΔG and Boltzmann's constant k. Minimising the Gibbs free energy gives the McLean relation t(1 − xbt) = q·xbt(1 − t). Eliminating xbt makes the segregation polynomial P = f(q − 1)t² − B·t + q·x vanish at equilibrium. B = 1 + (q − 1)(f + x) is the negative of its linear coefficient, and D is its discriminant.
-/

open Real

namespace McleanSegregationWithMassBalanceIn

/-- With the bulk solute fraction given by mass balance and f ≠ 1, the difference q·xbt(1 − t) − t(1 − xbt) between the two sides of the McLean relation, multiplied by 1 − f, equals the segregation polynomial P. -/
theorem mclean_residual_eq_segregation_polynomial (f t x q B P xbt : ℝ) (hf : 0 < f) (ht : 0 < t) (hx : 0 < x) (hq : 0 < q)
    (hne : 1 - f ≠ 0) (eB : B = 1 + (q - 1) * (f + x))
    (eP : P = f * (q - 1) * t ^ 2 - B * t + q * x) (exbt : xbt = (x - f * t) / (1 - f)) :
    (1 - f) * (q * xbt * (1 - t) - t * (1 - xbt)) = P := by
  subst exbt eP eB
  field_simp
  ring

/-- The discriminant B² − 4f(q − 1)q·x of the segregation polynomial, written in powers of q − 1, is D = 1 + 2(q − 1)(f + x − 2f·x) + (q − 1)²(f − x)². -/
theorem segregation_discriminant_expansion (f x q B D : ℝ) (hf : 0 < f) (hx : 0 < x) (hq : 0 < q) (eB : B = 1 + (q - 1) * (f + x))
    (eD : D = 1 + 2 * (q - 1) * (f + x - 2 * f * x) + (q - 1) ^ 2 * (f - x) ^ 2) :
    B ^ 2 - 4 * f * (q - 1) * q * x = D := by
  subst eD eB
  ring

/-- At t = 1, where solute fills every interface site, the segregation polynomial equals x − 1. -/
theorem segregation_polynomial_at_full_coverage (f x q : ℝ) (hf : 0 < f) (hx : 0 < x) (hq : 0 < q) :
    f * (q - 1) * 1 ^ 2 - (1 + (q - 1) * (f + x)) * 1 + q * x = x - 1 := by
  ring

/-- At the solute supply limit t = x/f, which corresponds to all solute being at the interface, the segregation polynomial equals −(1 − f)x/f. -/
theorem segregation_polynomial_at_solute_supply_limit (f x q : ℝ) (hf : 0 < f) (hx : 0 < x) (hq : 0 < q) :
    f * (q - 1) * (x / f) ^ 2 - (1 + (q - 1) * (f + x)) * (x / f) + q * x = (-(1 - f)) * x / f := by
  field_simp
  ring

end McleanSegregationWithMassBalanceIn
